import Mathlib

/-!
# Handover margin and current limit of a snapback suppressor: derivatives

A stress current enters a node that is connected to ground through a snapback suppressor and to a chip pin through a series resistor Rs. The chip clamp conducts above the pin voltage Vc, with pin voltage Vc + Rc · (chip current). The chip is damaged when its current reaches Jf; the node voltage is then Vc + (Rs + Rc) · Jf. The suppressor is off until the node reaches the trigger voltage Vt. Once on, it follows the line Vh + Rd · (suppressor current).

The handover margin is the node voltage at damage minus Vt. The current limit is the total stress current at which the chip current reaches Jf with the suppressor on: Jf + (Vc + (Rs + Rc) · Jf − Vh)/Rd. All named quantities are taken as positive.
-/

open Real

namespace HandoverMarginAndCurrentLimitOf

/-- The derivative of the handover margin with respect to the series resistance Rs is the damage current Jf. -/
theorem deriv_handover_margin_series_resistance (Vt Vc Rs Rc Jf : ℝ) (hVt : 0 < Vt) (hVc : 0 < Vc) (hRs : 0 < Rs) (hRc : 0 < Rc)
    (hJf : 0 < Jf) :
    deriv (fun Rs ↦ Vc + (Rs + Rc) * Jf - Vt) Rs = Jf := by
  have hder : HasDerivAt (fun Rs ↦ Vc + (Rs + Rc) * Jf - Vt) _ Rs :=
    ((((hasDerivAt_id' _).add_const Rc).mul_const Jf).const_add Vc).sub_const Vt
  rw [hder.deriv]
  ring

/-- The derivative of the handover margin with respect to the damage current Jf is the sum of the series resistance and the clamp resistance, Rs + Rc. -/
theorem deriv_handover_margin_damage_current (Vt Vc Rs Rc Jf : ℝ) (hVt : 0 < Vt) (hVc : 0 < Vc) (hRs : 0 < Rs) (hRc : 0 < Rc)
    (hJf : 0 < Jf) :
    deriv (fun Jf ↦ Vc + (Rs + Rc) * Jf - Vt) Jf = Rs + Rc := by
  have hder : HasDerivAt (fun Jf ↦ Vc + (Rs + Rc) * Jf - Vt) _ Jf :=
    (((hasDerivAt_id' _).const_mul (Rs + Rc)).const_add Vc).sub_const Vt
  rw [hder.deriv]
  ring

/-- The derivative of the current limit with respect to the damage current Jf is 1 + (Rs + Rc)/Rd. -/
theorem deriv_current_limit_damage_current (Vc Vh Rs Rc Rd Jf : ℝ) (hVc : 0 < Vc) (hVh : 0 < Vh) (hRs : 0 < Rs) (hRc : 0 < Rc)
    (hRd : 0 < Rd) (hJf : 0 < Jf) :
    deriv (fun Jf ↦ Jf + (Vc + (Rs + Rc) * Jf - Vh) / Rd) Jf = 1 + (Rs + Rc) / Rd := by
  have hder : HasDerivAt (fun Jf ↦ Jf + (Vc + (Rs + Rc) * Jf - Vh) / Rd) _ Jf :=
    (hasDerivAt_id' _).fun_add (((((hasDerivAt_id' _).const_mul (Rs + Rc)).const_add Vc).sub_const Vh).div_const Rd)
  rw [hder.deriv]
  ring

/-- The derivative of the current limit with respect to the suppressor's on-state resistance Rd is −(Vc + (Rs + Rc) · Jf − Vh)/Rd². -/
theorem deriv_current_limit_suppressor_resistance (Vc Vh Rs Rc Rd Jf : ℝ) (hVc : 0 < Vc) (hVh : 0 < Vh) (hRs : 0 < Rs) (hRc : 0 < Rc)
    (hRd : 0 < Rd) (hJf : 0 < Jf) :
    deriv (fun Rd ↦ Jf + (Vc + (Rs + Rc) * Jf - Vh) / Rd) Rd = (-(Vc + (Rs + Rc) * Jf - Vh)) / Rd ^ 2 := by
  have hder : HasDerivAt (fun Rd ↦ Jf + (Vc + (Rs + Rc) * Jf - Vh) / Rd) _ Rd :=
    ((hasDerivAt_const _ (Vc + (Rs + Rc) * Jf - Vh)).fun_div (hasDerivAt_id' _) (by positivity)).const_add Jf
  rw [hder.deriv]
  ring

end HandoverMarginAndCurrentLimitOf
